import Mathlib

/-!
# Mean velocity of a colloid hopping in a periodic potential with two wells per period

A colloid makes Markovian hops between alternating wells at spacing b under a force F. Its right/left rates are us·exp(±fs) from well 1 and ws·exp(±fs) from well 2, with us, ws > 0, fs = βFb/2 and β = 1/(k_BT). Tilting by exp(s × displacement) introduces hs = fs + sb. The tilted generator's largest eigenvalue is λ = Rs − (us + ws)·chf, where chf = cosh fs, chh = cosh hs, Dels = (ws − us)·chf and Rs = √(Dels² + 4·us·ws·chh²). The derivative dλ/dhs is the mean velocity of the driven (Doob-transformed) process divided by b.

A competing process changes only the force, replacing fs by gs. Its right/left rates are q1p, q1m from well 1 and q2p, q2m from well 2. Its stationary occupations are taken as occ1 = ws/(us + ws) and occ2 = us/(us + ws); velQ is its mean velocity divided by b.
-/

open Real

namespace MeanVelocityOfAColloidHopping

/-- The derivative of the eigenvalue λ with respect to hs, at fixed us, ws and fs, equals 4·us·ws·sinh(hs)·cosh(hs)/Rs. -/
theorem tilted_eigenvalue_derivative (us ws fs hs chf Dels chh Rs : ℝ) (hus : 0 < us) (hws : 0 < ws) (hne : Rs ≠ 0)
    (echf : chf = cosh fs) (eDels : Dels = (ws - us) * chf) (echh : chh = cosh hs)
    (eRs : Rs = √(Dels ^ 2 + 4 * us * ws * chh ^ 2)) :
    deriv (fun hs ↦ √(((ws - us) * cosh fs) ^ 2 + 4 * us * ws * (cosh hs) ^ 2) - (us + ws) * cosh fs) hs = 4 * us * ws * sinh hs * chh / Rs := by
  subst eRs echh eDels echf
  have hder : HasDerivAt (fun hs ↦ √(((ws - us) * cosh fs) ^ 2 + 4 * us * ws * (cosh hs) ^ 2) - (us + ws) * cosh fs) _ hs :=
    (((((hasDerivAt_id' _).cosh.fun_pow 2).const_mul (4 * us * ws)).const_add (((ws - us) * cosh fs) ^ 2)).sqrt (by positivity)).sub_const ((us + ws) * cosh fs)
  rw [hder.deriv]
  ring

/-- With rates us·exp(±gs) and ws·exp(±gs), the right-minus-left hop rate averaged over the occupations occ1 and occ2 is velQ = 4·us·ws·sinh(gs)/(us + ws). -/
theorem net_hop_rate_with_force_changed_alone (us ws gs occ1 occ2 q1m q1p q2m q2p velQ : ℝ) (hus : 0 < us) (hws : 0 < ws)
    (eocc1 : occ1 = ws / (us + ws)) (eocc2 : occ2 = us / (us + ws))
    (eq1m : q1m = us * exp (-gs)) (eq1p : q1p = us * exp gs) (eq2m : q2m = ws * exp (-gs))
    (eq2p : q2p = ws * exp gs) (evelQ : velQ = occ1 * (q1p - q1m) + occ2 * (q2p - q2m)) :
    velQ = 4 * us * ws * sinh gs / (us + ws) := by
  subst evelQ eq2p eq2m eq1p eq1m eocc2 eocc1
  simp only [Real.sinh_eq, Real.cosh_eq, Real.tanh_eq_sinh_div_cosh]
  field_simp
  ring

end MeanVelocityOfAColloidHopping
